import Mathlib

/-!
# Decay rate of a surface wave polished by a pad with asperity and bulk compliance in series

A wafer with sinusoidal relief of wavelength lam is polished in full contact under Preston's law: the local removal rate is KV times the pressure, where KV is the Preston coefficient times the sliding speed. The pad's asperities are linear springs of stiffness kv (pressure per length), in series with pad and wafer as elastic half-spaces. Their contact modulus is Es, with 1/Es the sum of (1 − ν²)/E over both bodies (E Young's modulus, ν Poisson's ratio). These four quantities are positive.

The theorems start from the amplitude's exponential decay rate Γ = KV/(1/kv + 2/(Es·q)), with wavenumber q = 2π/lam; it is called ratelam or written out. The comments use the crossover wavelength λc = π·Es/kv, the short-wave rate Γ∞ = KV·kv, the long-wave rate Γb = π·Es·KV/lam, and the fraction g = lam/(lam + λc) of the amplitude taken up by the half-spaces.
-/

open Real

namespace DecayRateOfASurfaceWave

/-- The decay rate equals Γ∞/(1 + lam/λc). -/
theorem decay_rate_in_terms_of_short_wave_rate (kv Es KV lam ratelam : ℝ) (hkv : 0 < kv) (hEs : 0 < Es) (hKV : 0 < KV) (hlam : 0 < lam)
    (eratelam : ratelam = KV / (1 / kv + 2 / (Es * (2 * π / lam)))) :
    ratelam = KV * kv / (1 + lam / (π * Es / kv)) := by
  subst eratelam
  field_simp

/-- At the wavelength λc/9, the decay rate is 9/10 of the short-wave rate Γ∞. -/
theorem decay_rate_at_ninth_of_crossover_wavelength (kv Es KV : ℝ) (hkv : 0 < kv) (hEs : 0 < Es) (hKV : 0 < KV) :
    KV / (1 / kv + 2 / (Es * (2 * π / (π * Es / (9 * kv))))) = 9 * KV * kv / 10 := by
  field_simp
  ring

/-- The decay rate equals Γb/(1 + λc/lam). -/
theorem decay_rate_in_terms_of_long_wave_rate (kv Es KV lam ratelam : ℝ) (hkv : 0 < kv) (hEs : 0 < Es) (hKV : 0 < KV) (hlam : 0 < lam)
    (eratelam : ratelam = KV / (1 / kv + 2 / (Es * (2 * π / lam)))) :
    ratelam = π * Es * KV / lam / (1 + π * Es / kv / lam) := by
  subst eratelam
  field_simp
  ring

/-- At the wavelength 9λc, the decay rate is 9/10 of the long-wave rate Γb at that wavelength. -/
theorem decay_rate_at_nine_times_crossover_wavelength (kv Es KV : ℝ) (hkv : 0 < kv) (hEs : 0 < Es) (hKV : 0 < KV) :
    KV / (1 / kv + 2 / (Es * (2 * π / (9 * π * Es / kv)))) * (9 * π * Es / kv) / (π * Es * KV) = 9 / 10 := by
  field_simp
  ring

/-- At every wavelength, the decay time is the sum of the short-wave and long-wave decay times: 1/Γ = 1/Γ∞ + 1/Γb. -/
theorem short_and_long_wave_decay_times_add (kv Es KV lam ratelam : ℝ) (hkv : 0 < kv) (hEs : 0 < Es) (hKV : 0 < KV) (hlam : 0 < lam)
    (eratelam : ratelam = KV / (1 / kv + 2 / (Es * (2 * π / lam)))) :
    1 / ratelam = 1 / (KV * kv) + lam / (π * Es * KV) := by
  subst eratelam
  field_simp

/-- The logarithmic sensitivity of the decay rate to the contact modulus, Es·∂(ln Γ)/∂Es, equals the bulk fraction g = lam/(lam + λc). -/
theorem log_sensitivity_of_decay_rate_to_contact_modulus (kv Es KV lam : ℝ) (hkv : 0 < kv) (hEs : 0 < Es) (hKV : 0 < KV) (hlam : 0 < lam) :
    Es * deriv (fun Es ↦ log (KV / (1 / kv + 2 / (Es * (2 * π / lam))))) Es = lam / (lam + π * Es / kv) := by
  have hder : HasDerivAt (fun Es ↦ log (KV / (1 / kv + 2 / (Es * (2 * π / lam))))) _ Es :=
    ((hasDerivAt_const _ KV).fun_div (((hasDerivAt_const _ 2).fun_div ((hasDerivAt_id' _).mul_const (2 * π / lam)) (by positivity)).const_add (1 / kv)) (by positivity)).log (by positivity)
  rw [hder.deriv]
  field_simp
  ring

/-- The logarithmic sensitivity of the decay rate to the asperity stiffness, kv·∂(ln Γ)/∂kv, equals 1 − g. -/
theorem log_sensitivity_of_decay_rate_to_asperity_stiffness (kv Es KV lam : ℝ) (hkv : 0 < kv) (hEs : 0 < Es) (hKV : 0 < KV) (hlam : 0 < lam) :
    kv * deriv (fun kv ↦ log (KV / (1 / kv + 2 / (Es * (2 * π / lam))))) kv = 1 - lam / (lam + π * Es / kv) := by
  have hder : HasDerivAt (fun kv ↦ log (KV / (1 / kv + 2 / (Es * (2 * π / lam))))) _ kv :=
    ((hasDerivAt_const _ KV).fun_div (((hasDerivAt_const _ 1).fun_div (hasDerivAt_id' _) (by positivity)).add_const (2 / (Es * (2 * π / lam)))) (by positivity)).log (by positivity)
  rw [hder.deriv]
  field_simp
  ring

end DecayRateOfASurfaceWave
